import Mathlib

/-!
# Viscous damping of chip self-alignment on molten solder joints

A rigid chip slides sideways at fixed gap on molten, incompressible, Newtonian solder joints pinned to circular pads. Pad radius is sa, gap sh, surface tension sg, and lateral offset sx, small compared with sh. With circular horizontal sections, a joint's free surface has area A = 2π·sa·sh·(1 + s²/4 − 3s⁴/64) to fourth order in the slope s = sx/sh.

With linear shear flow and solder inertia omitted, the chip is a damped oscillator with natural angular frequency w and damping ratio zs; tt is the time since release from rest.

With inertia included, an unbounded solder layer between a fixed and an oscillating wall has velocity profile sinh(q·zz/sh)/sinh q relative to the moving wall's velocity, where zz is the height above the fixed wall. Physically q² = iρω·sh²/μ (density ρ, wall angular frequency ω, viscosity μ); the theorem on this profile takes q real.
-/

open Real

namespace ViscousDampingOfChipSelfAlignment

/-- For positive offset sx, the force −sg·dA/dsx from the fourth-order area of one joint equals −k·sx·(1 − 3s²/8), with stiffness k = π·sg·sa/sh and slope s = sx/sh. -/
theorem restoring_force_from_fourth_order_area (sa sh sg sx : ℝ) (hsa : 0 < sa) (hsh : 0 < sh) (hsg : 0 < sg) (hsx : 0 < sx) :
    (-sg) * deriv (fun sx ↦ 2 * π * sa * sh * (1 + (sx / sh) ^ 2 / 4 - 3 * (sx / sh) ^ 4 / 64)) sx = (-(π * sg * sa / sh)) * sx * (1 - 3 * (sx / sh) ^ 2 / 8) := by
  have hder : HasDerivAt (fun sx ↦ 2 * π * sa * sh * (1 + (sx / sh) ^ 2 / 4 - 3 * (sx / sh) ^ 4 / 64)) _ sx :=
    ((((((hasDerivAt_id' _).div_const sh).fun_pow 2).div_const 4).const_add 1).fun_sub (((((hasDerivAt_id' _).div_const sh).fun_pow 4).const_mul 3).div_const 64)).const_mul (2 * π * sa * sh)
  rw [hder.deriv]
  grind

/-- For 0 < zs < 1 and tt > 0, with ω_d = w·√(1 − zs²), the underdamped offset per unit initial offset, exp(−zs·w·tt)·(cos(ω_d·tt) + (zs/√(1 − zs²))·sin(ω_d·tt)), has time derivative −w·exp(−zs·w·tt)·sin(ω_d·tt)/√(1 − zs²). -/
theorem derivative_of_underdamped_offset (w tt zs : ℝ) (hw : 0 < w) (htt : 0 < tt) (hzs : 0 < zs) (hne : √(1 - zs ^ 2) ≠ 0) :
    deriv (fun tt ↦ exp ((-zs) * w * tt) * (cos (w * √(1 - zs ^ 2) * tt) + zs / √(1 - zs ^ 2) * sin (w * √(1 - zs ^ 2) * tt))) tt = (-w) * exp ((-zs) * w * tt) * sin (w * √(1 - zs ^ 2) * tt) / √(1 - zs ^ 2) := by
  have hder : HasDerivAt (fun tt ↦ exp ((-zs) * w * tt) * (cos (w * √(1 - zs ^ 2) * tt) + zs / √(1 - zs ^ 2) * sin (w * √(1 - zs ^ 2) * tt))) _ tt :=
    ((hasDerivAt_id' _).const_mul ((-zs) * w)).exp.fun_mul (((hasDerivAt_id' _).const_mul (w * √(1 - zs ^ 2))).cos.fun_add (((hasDerivAt_id' _).const_mul (w * √(1 - zs ^ 2))).sin.const_mul (zs / √(1 - zs ^ 2))))
  rw [hder.deriv]
  grind

/-- For 0 < zs < 1, the squares of the cosine and sine coefficients in the underdamped offset, 1 and zs/√(1 − zs²), add up to 1/(1 − zs²). -/
theorem squared_amplitude_of_oscillating_factor (zs : ℝ) (hzs : 0 < zs) (hne : √(1 - zs ^ 2) ≠ 0) (hne1 : 1 - zs ^ 2 ≠ 0) :
    1 + (zs / √(1 - zs ^ 2)) ^ 2 = 1 / (1 - zs ^ 2) := by
  grind

/-- For real q > 0, the derivative of the profile sinh(q·zz/sh)/sinh q with respect to the height zz equals q·coth(q)/sh at the moving wall, zz = sh. -/
theorem sinh_profile_gradient_at_moving_wall_for_real_q (sh q : ℝ) (hsh : 0 < sh) (hq : 0 < q) :
    deriv (fun zz ↦ sinh (q * zz / sh) / sinh q) sh = q * cosh q / (sinh q * sh) := by
  have hder : HasDerivAt (fun zz ↦ sinh (q * zz / sh) / sinh q) _ sh :=
    (((hasDerivAt_id' _).const_mul q).div_const sh).sinh.div_const (sinh q)
  rw [hder.deriv]
  field_simp

end ViscousDampingOfChipSelfAlignment
